import Mathlib

/-!
# Sensitivity of detuning and bright-pair energy to the line share in a mixed silicon doublet

In a finite silicon crystal, electron–phonon coupling mixes a bright electron–hole pair state with a dark pair state accompanied by one extra phonon. Absorption then shows two lines. In a two-state model only the bright state carries strength, meaning the squared momentum matrix element with the ground state. The lower line is taken to be the weaker, mainly dark one.

The lower line has energy a1 and the upper line a2. The splitting, upper minus lower line energy, is s. The share u is the strength of the lower line divided by the summed strength of both lines.

In this model the detuning, which is the unmixed bright energy minus the unmixed energy of the dark pair with its extra phonon, is s · (1 − 2u). The unmixed bright energy is u · a1 + (1 − u) · a2.
-/

open Real

namespace SensitivityOfDetuningAndBrightPair

/-- At fixed splitting s, the derivative of the detuning s · (1 − 2u) with respect to the lower line's share u is −2s. -/
theorem deriv_detuning_wrt_share (s u : ℝ) (hs : 0 < s) (hu : 0 < u) :
    deriv (fun u ↦ s * (1 - 2 * u)) u = (-2) * s := by
  have hder : HasDerivAt (fun u ↦ s * (1 - 2 * u)) _ u :=
    (((hasDerivAt_id' _).const_mul 2).const_sub 1).const_mul s
  rw [hder.deriv]
  ring

/-- At fixed line energies, the derivative of the unmixed bright energy u · a1 + (1 − u) · a2 with respect to the lower line's share u is −(a2 − a1), the negative of the line splitting. -/
theorem deriv_bright_energy_wrt_share (a1 a2 u : ℝ) (ha1 : 0 < a1) (ha2 : 0 < a2) (hu : 0 < u) :
    deriv (fun u ↦ u * a1 + (1 - u) * a2) u = -(a2 - a1) := by
  have hder : HasDerivAt (fun u ↦ u * a1 + (1 - u) * a2) _ u :=
    ((hasDerivAt_id' _).mul_const a1).fun_add (((hasDerivAt_id' _).const_sub 1).mul_const a2)
  rw [hder.deriv]
  ring

end SensitivityOfDetuningAndBrightPair
